import Mathlib

/-!
# Transient Peltier cooling of a thermoelectric leg after a current step

A thermoelectric leg of length L has a Peltier-cooled junction at x = 0 and a fixed temperature at x = L. Its constants are the thermal conductivity kk, heat capacity per volume cc and resistivity r; a is the magnitude of the Seebeck difference to the contact metal, and zz = a²/(r·kk).

A current step draws an extra constant heat flux q from the leg at the junction and adds a uniform heat source g per volume. The Peltier heat is evaluated at the junction's starting temperature T. The Laplace variable for time is s.

For a semi-infinite leg, the junction's temperature change has the minimum −q²/(π·kk·g) at time cc·q²/(π·kk·g²). The current density steps either from zero to jj, or from its value at the lowest steady junction temperature (jj, later jopt) to P times that value.
-/

open Real

namespace TransientPeltierCoolingOfAThermoelectric

/-- For the Laplace-transformed temperature change in the leg, the thermal conductivity times the slope at the junction equals q/s, the transform of the constant extra heat flux. -/
theorem transformed_temperature_flux_at_junction (s q g kk cc L : ℝ) (hs : 0 < s) (hq : 0 < q) (hg : 0 < g) (hkk : 0 < kk) (hcc : 0 < cc)
    (hL : 0 < L) :
    kk * deriv (fun x ↦ g / (cc * s ^ 2) * (1 - cosh (√(cc * s / kk) * x) / cosh (√(cc * s / kk) * L)) - q / (kk * √(cc * s / kk) * s) * sinh (√(cc * s / kk) * (L - x)) / cosh (√(cc * s / kk) * L)) 0 = q / s := by
  have hder : HasDerivAt (fun x ↦ g / (cc * s ^ 2) * (1 - cosh (√(cc * s / kk) * x) / cosh (√(cc * s / kk) * L)) - q / (kk * √(cc * s / kk) * s) * sinh (√(cc * s / kk) * (L - x)) / cosh (√(cc * s / kk) * L)) _ 0 :=
    (((((hasDerivAt_id' _).const_mul (√(cc * s / kk))).cosh.div_const (cosh (√(cc * s / kk) * L))).const_sub 1).const_mul (g / (cc * s ^ 2))).fun_sub (((((hasDerivAt_id' _).const_sub L).const_mul (√(cc * s / kk))).sinh.const_mul (q / (kk * √(cc * s / kk) * s))).div_const (cosh (√(cc * s / kk) * L)))
  rw [hder.deriv]
  simp only [Real.sinh_eq, Real.cosh_eq, Real.tanh_eq_sinh_div_cosh]
  field_simp
  ring

/-- The Laplace-transformed temperature change is zero at the far end of the leg, x = L. -/
theorem transformed_temperature_vanishes_at_far_end (s q g kk cc L : ℝ) (hs : 0 < s) (hq : 0 < q) (hg : 0 < g) (hkk : 0 < kk) (hcc : 0 < cc)
    (hL : 0 < L) :
    g / (cc * s ^ 2) * (1 - cosh (√(cc * s / kk) * L) / cosh (√(cc * s / kk) * L)) - q / (kk * √(cc * s / kk) * s) * sinh (√(cc * s / kk) * (L - L)) / cosh (√(cc * s / kk) * L) = 0 := by
  simp only [Real.sinh_eq, Real.cosh_eq, Real.tanh_eq_sinh_div_cosh]
  field_simp
  ring

/-- For a current step from zero, with q = a·T·jj and g = r·jj², the minimum temperature change −q²/(π·kk·g) equals −zz·T²/π. -/
theorem min_temperature_change_from_equilibrium (kk a r T jj zz : ℝ) (hkk : 0 < kk) (ha : 0 < a) (hr : 0 < r) (hT : 0 < T) (hjj : 0 < jj)
    (ezz : zz = a ^ 2 / (r * kk)) :
    (-(a * T * jj) ^ 2) / (π * kk * r * jj ^ 2) = (-zz) * T ^ 2 / π := by
  subst ezz
  field_simp

/-- For a step from jj to P·jj, with q = a·T·(P − 1)·jj and g = r·(P² − 1)·jj², the minimum temperature change −q²/(π·kk·g) equals −(zz·T²/π)·(P − 1)/(P + 1). -/
theorem min_temperature_change_from_steady_current (kk a r T jj P zz : ℝ) (hkk : 0 < kk) (ha : 0 < a) (hr : 0 < r) (hT : 0 < T)
    (hjj : 0 < jj) (hP : 0 < P) (hne : π * kk * r * (P ^ 2 - 1) * jj ^ 2 ≠ 0)
    (ezz : zz = a ^ 2 / (r * kk)) :
    (-(a * T * (P - 1) * jj) ^ 2) / (π * kk * r * (P ^ 2 - 1) * jj ^ 2) = (-zz) * T ^ 2 / π * (P - 1) / (P + 1) := by
  subst ezz
  grind

/-- For a step from jopt = a·T/(r·L) to P·jopt, the time of the minimum, cc·q²/(π·kk·g²), equals cc·L²/(π·kk·(P + 1)²). -/
theorem time_of_minimum_from_optimal_steady_current (kk cc L a r T P jopt : ℝ) (hkk : 0 < kk) (hcc : 0 < cc) (hL : 0 < L) (ha : 0 < a)
    (hr : 0 < r) (hT : 0 < T) (hP : 0 < P)
    (hne : π * kk * (r * (P ^ 2 - 1) * jopt ^ 2) ^ 2 ≠ 0) (ejopt : jopt = a * T / (r * L)) :
    cc * (a * T * (P - 1) * jopt) ^ 2 / (π * kk * (r * (P ^ 2 - 1) * jopt ^ 2) ^ 2) = cc * L ^ 2 / (π * kk * (P + 1) ^ 2) := by
  subst ejopt
  grind

end TransientPeltierCoolingOfAThermoelectric
